import Mathlib

/-!
# Resistivity of a metal film with diffuse surfaces: steps from the Boltzmann equation

A degenerate free-electron film fills 0 < z < dd, with a weak electric field ℰ along x. Both surfaces scatter diffusely, and tau is the bulk relaxation time. The deviation f₁ from the Fermi function f₀ obeys the linearised Boltzmann equation v_z ∂f₁/∂z + f₁/tau = B/tau. Here B = eℰ·tau·vₓ·∂f₀/∂ε (electron charge −e, energy ε) is the bulk value of f₁, taken positive in the theorems, and vz = |v_z| is the speed normal to the film.

The Fermi energy is en, the electron mass is ms, and hb is ħ. The variable k = dd/λ is the thickness over the bulk mean free path. With bulk resistivity ρ₀ and temperature-independent A = ρ₀λ, ρ₀ = (A/dd)·k. For thick films (k ≫ 1), the film resistivity is approximately (A/dd)·k²/(k − 3/8).
-/

open Real

namespace ResistivityOfAMetalFilmWith

/-- For electrons moving away from the surface z = 0 with normal velocity vz > 0, the deviation f₁ = B(1 − exp(−z/(tau·vz))) satisfies the linearised Boltzmann equation. -/
theorem profile_leaving_lower_surface_solves_boltzmann (z vz tau B : ℝ) (hz : 0 < z) (hvz : 0 < vz) (htau : 0 < tau) (hB : 0 < B) :
    vz * deriv (fun z ↦ B * (1 - exp ((-z) / (tau * vz)))) z + B * (1 - exp ((-z) / (tau * vz))) / tau = B / tau := by
  have hder : HasDerivAt (fun z ↦ B * (1 - exp ((-z) / (tau * vz)))) _ z :=
    (((hasDerivAt_id' _).fun_neg.div_const (tau * vz)).exp.const_sub 1).const_mul B
  rw [hder.deriv]
  field_simp
  ring

/-- For electrons moving away from the surface z = dd with normal velocity −vz < 0, the deviation f₁ = B(1 − exp(−(dd − z)/(tau·vz))) satisfies the linearised Boltzmann equation. -/
theorem profile_leaving_upper_surface_solves_boltzmann (z vz tau B dd : ℝ) (hz : 0 < z) (hvz : 0 < vz) (htau : 0 < tau) (hB : 0 < B)
    (hdd : 0 < dd) :
    (-vz) * deriv (fun z ↦ B * (1 - exp ((-(dd - z)) / (tau * vz)))) z + B * (1 - exp ((-(dd - z)) / (tau * vz))) / tau = B / tau := by
  have hder : HasDerivAt (fun z ↦ B * (1 - exp ((-(dd - z)) / (tau * vz)))) _ z :=
    ((((hasDerivAt_id' _).const_sub dd).fun_neg.div_const (tau * vz)).exp.const_sub 1).const_mul B
  rw [hder.deriv]
  field_simp
  ring

/-- The derivative of the free-electron density n = (2·ms·en/hb²)^(3/2)/(3π²) with respect to the Fermi energy en, which is the density of states there, equals 3n/(2·en). -/
theorem free_electron_density_of_states_at_fermi_energy (en ms hb : ℝ) (hen : 0 < en) (hms : 0 < ms) (hhb : 0 < hb) :
    deriv (fun en ↦ (√(2 * ms * en / hb ^ 2)) ^ 3 / (3 * π ^ 2)) en = 3 * ((√(2 * ms * en / hb ^ 2)) ^ 3 / (3 * π ^ 2)) / (2 * en) := by
  have hder : HasDerivAt (fun en ↦ (√(2 * ms * en / hb ^ 2)) ^ 3 / (3 * π ^ 2)) _ en :=
    (((((hasDerivAt_id' _).const_mul (2 * ms)).div_const (hb ^ 2)).sqrt (by positivity)).fun_pow 3).div_const (3 * π ^ 2)
  rw [hder.deriv]
  grind

/-- For k > 0 with k ≠ 3/8, the thick-film expression k²/(k − 3/8) for the resistivity in units of A/dd has derivative 1 − 9/(8k − 3)² with respect to k. -/
theorem slope_of_thick_film_resistivity_approximation (k : ℝ) (hk : 0 < k) (hne : k - 3 / 8 ≠ 0) (hne1 : (8 * k - 3) ^ 2 ≠ 0) :
    deriv (fun k ↦ k ^ 2 / (k - 3 / 8)) k = 1 - 9 / (8 * k - 3) ^ 2 := by
  have hder : HasDerivAt (fun k ↦ k ^ 2 / (k - 3 / 8)) _ k :=
    ((hasDerivAt_id' _).fun_pow 2).fun_div ((hasDerivAt_id' _).sub_const (3 / 8)) hne
  rw [hder.deriv]
  grind

end ResistivityOfAMetalFilmWith
